import Mathlib

/-!
# Residue and signal of photodiodes binned onto one floating diffusion

Through barrier-free gates, mm identical photodiodes, each of capacitance cb, transfer charge to a floating diffusion of capacitance ca. Together they initially hold nn electrons. Capacitances are constant, charge is continuous and conserved, the temperature is zero, and gates store no charge. qq is the elementary charge; the headroom hh is the diffusion's reset potential minus an empty diode's potential.

Transfer is complete up to Nmax = ca·hh/qq electrons. The theorems concern the expressions for incomplete transfer. The diodes retain the residue R = f·(nn − Nmax), where f = mm·cb/(ca + mm·cb). The signal, the fall of the diffusion potential, is S = (qq·nn + mm·cb·hh)/(ca + mm·cb).

cc is a changed diffusion capacitance, ns the initial number of electrons per equally filled diode, and dd the rise of one diode's empty potential. All variables are positive reals.
-/

open Real

namespace ResidueAndSignalOfPhotodiodesBinned

/-- With R electrons shared equally among the diodes and nn − R on the diffusion, the diodes and the diffusion lie equally far below the empty-diode potential: qq·R/(mm·cb) = qq·(nn − R)/ca − hh. -/
theorem residue_equalizes_diode_and_diffusion_potentials (qq ca cb hh nn mm : ℝ) (hqq : 0 < qq) (hca : 0 < ca) (hcb : 0 < cb) (hhh : 0 < hh)
    (hnn : 0 < nn) (hmm : 0 < mm) :
    qq * (mm * cb / (ca + mm * cb) * (nn - ca * hh / qq)) / (mm * cb) = qq * (nn - mm * cb / (ca + mm * cb) * (nn - ca * hh / qq)) / ca - hh := by
  field_simp
  ring

/-- The potential drop qq·(nn − R)/ca caused by the transferred electrons equals S = (qq·nn + mm·cb·hh)/(ca + mm·cb). -/
theorem signal_from_transferred_charge (qq ca cb hh nn mm : ℝ) (hqq : 0 < qq) (hca : 0 < ca) (hcb : 0 < cb) (hhh : 0 < hh)
    (hnn : 0 < nn) (hmm : 0 < mm) :
    qq * (nn - mm * cb / (ca + mm * cb) * (nn - ca * hh / qq)) / ca = (qq * nn + mm * cb * hh) / (ca + mm * cb) := by
  field_simp
  ring

/-- The headroom plus the excess charge qq·(nn − Nmax) divided by the total capacitance ca + mm·cb equals the signal S. -/
theorem signal_eq_headroom_plus_excess_over_total_capacitance (qq ca cb hh nn mm : ℝ) (hqq : 0 < qq) (hca : 0 < ca) (hcb : 0 < cb) (hhh : 0 < hh)
    (hnn : 0 < nn) (hmm : 0 < mm) :
    hh + qq * (nn - ca * hh / qq) / (ca + mm * cb) = (qq * nn + mm * cb * hh) / (ca + mm * cb) := by
  field_simp
  ring

/-- The derivative of the above-limit signal S with respect to the total electron number nn is qq/(ca + mm·cb). -/
theorem signal_slope_above_limit (qq ca cb hh nn mm : ℝ) (hqq : 0 < qq) (hca : 0 < ca) (hcb : 0 < cb) (hhh : 0 < hh)
    (hnn : 0 < nn) (hmm : 0 < mm) :
    deriv (fun nn ↦ (qq * nn + mm * cb * hh) / (ca + mm * cb)) nn = qq / (ca + mm * cb) := by
  have hder : HasDerivAt (fun nn ↦ (qq * nn + mm * cb * hh) / (ca + mm * cb)) _ nn :=
    (((hasDerivAt_id' _).const_mul qq).add_const (mm * cb * hh)).div_const (ca + mm * cb)
  rw [hder.deriv]
  ring

/-- The derivative of the above-limit residue R with respect to the headroom hh is −f·ca/qq. -/
theorem residue_derivative_wrt_headroom (qq ca cb hh nn mm : ℝ) (hqq : 0 < qq) (hca : 0 < ca) (hcb : 0 < cb) (hhh : 0 < hh)
    (hnn : 0 < nn) (hmm : 0 < mm) :
    deriv (fun hh ↦ mm * cb / (ca + mm * cb) * (nn - ca * hh / qq)) hh = (-mm) * cb / (ca + mm * cb) * ca / qq := by
  have hder : HasDerivAt (fun hh ↦ mm * cb / (ca + mm * cb) * (nn - ca * hh / qq)) _ hh :=
    ((((hasDerivAt_id' _).const_mul ca).div_const qq).const_sub nn).const_mul (mm * cb / (ca + mm * cb))
  rw [hder.deriv]
  ring

/-- The derivative of the above-limit signal S with respect to the headroom hh is f, the diodes' share of the total capacitance. -/
theorem signal_derivative_wrt_headroom (qq ca cb hh nn mm : ℝ) (hqq : 0 < qq) (hca : 0 < ca) (hcb : 0 < cb) (hhh : 0 < hh)
    (hnn : 0 < nn) (hmm : 0 < mm) :
    deriv (fun hh ↦ (qq * nn + mm * cb * hh) / (ca + mm * cb)) hh = mm * cb / (ca + mm * cb) := by
  have hder : HasDerivAt (fun hh ↦ (qq * nn + mm * cb * hh) / (ca + mm * cb)) _ hh :=
    (((hasDerivAt_id' _).const_mul (mm * cb)).const_add (qq * nn)).div_const (ca + mm * cb)
  rw [hder.deriv]
  ring

/-- The above-limit expressions for residue and signal are related by mm·cb·(S − hh)/qq = R. -/
theorem residue_from_signal_above_headroom (qq ca cb hh nn mm : ℝ) (hqq : 0 < qq) (hca : 0 < ca) (hcb : 0 < cb) (hhh : 0 < hh)
    (hnn : 0 < nn) (hmm : 0 < mm) :
    mm * cb * ((qq * nn + mm * cb * hh) / (ca + mm * cb) - hh) / qq = mm * cb / (ca + mm * cb) * (nn - ca * hh / qq) := by
  field_simp
  ring

/-- For four diodes, changing the diffusion capacitance from ca to cc changes the above-limit expression for the residue by −4·cb/(cc + 4·cb) · S·(cc − ca)/qq, where S is the signal before the change. -/
theorem residue_change_with_diffusion_capacitance (qq ca cb cc hh nn : ℝ) (hqq : 0 < qq) (hca : 0 < ca) (hcb : 0 < cb) (hcc : 0 < cc)
    (hhh : 0 < hh) (hnn : 0 < nn) :
    4 * cb / (cc + 4 * cb) * (nn - cc * hh / qq) - 4 * cb / (ca + 4 * cb) * (nn - ca * hh / qq) = (-4) * cb / (cc + 4 * cb) * (qq * nn + 4 * cb * hh) / (ca + 4 * cb) * (cc - ca) / qq := by
  field_simp
  ring

/-- If each of the mm diodes starts with ns electrons, so that the total is mm·ns, the above-limit signal equals f·(hh + qq·ns/cb). -/
theorem signal_for_equally_filled_diodes (qq ca cb hh mm ns : ℝ) (hqq : 0 < qq) (hca : 0 < ca) (hcb : 0 < cb) (hhh : 0 < hh)
    (hmm : 0 < mm) (hns : 0 < ns) :
    (qq * (mm * ns) + mm * cb * hh) / (ca + mm * cb) = mm * cb / (ca + mm * cb) * (hh + qq * ns / cb) := by
  field_simp
  ring

/-- With one diode's empty potential raised by dd, the knees of the signal curve are N₁ = ca·(hh − dd)/qq and N₂ = Nmax + cb·dd/qq. The residue expression (N − N₁)·cb/(cb + ca), for that diode alone retaining charge, equals cb·dd/qq at the total electron number N = N₂. -/
theorem single_diode_residue_at_second_knee (qq ca cb hh dd : ℝ) (hqq : 0 < qq) (hca : 0 < ca) (hcb : 0 < cb) (hhh : 0 < hh)
    (hdd : 0 < dd) :
    (ca * hh / qq + cb * dd / qq - ca * (hh - dd) / qq) * cb / (cb + ca) = cb * dd / qq := by
  field_simp
  ring

/-- With one of four diodes' empty potentials raised by dd, the residue expression f·(N − Nmax + ca·dd/(4·qq)), for all four retaining charge, also equals cb·dd/qq at the total electron number N = Nmax + cb·dd/qq. Here f = 4·cb/(ca + 4·cb). -/
theorem four_diode_residue_at_second_knee (qq ca cb hh dd : ℝ) (hqq : 0 < qq) (hca : 0 < ca) (hcb : 0 < cb) (hhh : 0 < hh)
    (hdd : 0 < dd) :
    4 * cb / (ca + 4 * cb) * (ca * hh / qq + cb * dd / qq - ca * hh / qq + ca * dd / (4 * qq)) = cb * dd / qq := by
  field_simp
  ring

end ResidueAndSignalOfPhotodiodesBinned
